import Mathlib

/-!
# Raman depolarisation ratios and the relative activity of the H₂O stretches

Non-resonant Raman scattering by randomly oriented molecules is observed at 90° in Placzek's approximation. For a band with real symmetric polarisability derivative A = ∂α/∂Q, aa = Tr(A)/3 is the mean and gg the anisotropy, with gg² = [3Tr(A²) − (Tr A)²]/2. The depolarisation ratios are rhoU = 3gg²/(45aa²+4gg²) for linearly polarised light and rhoNU = 6gg²/(45aa²+7gg²) for natural light. The dimensionless parameter u is 4gg²/(45aa²).

H₂O is modelled as two equivalent bonds at angle φ on an infinitely heavy centre. A bond along the unit vector n has polarisability derivative bI + d(nnᵀ−I/3) with respect to its length. With k = d/b, Ds = 1+3cos²φ and sq = sin²φ, the activities S = 45aa²+7gg² of the antisymmetric and symmetric stretches have the ratio S₃/S₁ = 21k²·sq/(180+7k²·Ds).
-/

open Real

namespace RamanDepolarisationRatiosAndTheRelative

/-- For positive mean aa and anisotropy gg, the depolarisation ratio for linearly polarised light, 3gg²/(45aa² + 4gg²), equals 3u/(4(1 + u)) with u = 4gg²/(45aa²). -/
theorem linear_depolarisation_ratio_in_terms_of_u (aa gg : ℝ) (haa : 0 < aa) (hgg : 0 < gg) :
    3 * (4 * gg ^ 2 / (45 * aa ^ 2)) / (4 * (1 + 4 * gg ^ 2 / (45 * aa ^ 2))) = 3 * gg ^ 2 / (45 * aa ^ 2 + 4 * gg ^ 2) := by
  field_simp

/-- For positive mean aa and anisotropy gg, the depolarisation ratio for natural light, 6gg²/(45aa² + 7gg²), equals 6u/(4 + 7u) with u = 4gg²/(45aa²). -/
theorem natural_depolarisation_ratio_in_terms_of_u (aa gg : ℝ) (haa : 0 < aa) (hgg : 0 < gg) :
    6 * (4 * gg ^ 2 / (45 * aa ^ 2)) / (4 + 7 * (4 * gg ^ 2 / (45 * aa ^ 2))) = 6 * gg ^ 2 / (45 * aa ^ 2 + 7 * gg ^ 2) := by
  field_simp

/-- For u > 0, the depolarisation ratios rhoNU = 6u/(4 + 7u) for natural light and rhoU = 3u/(4(1 + u)) for linearly polarised light satisfy rhoNU = 2·rhoU/(1 + rhoU). -/
theorem natural_depolarisation_ratio_from_linear_ratio (u rhoNU rhoU : ℝ) (hu : 0 < u) (erhoNU : rhoNU = 6 * u / (4 + 7 * u))
    (erhoU : rhoU = 3 * u / (4 * (1 + u))) :
    rhoNU = 2 * rhoU / (1 + rhoU) := by
  subst erhoU erhoNU
  field_simp
  ring

/-- For positive Ds and sq, the expression 7k²·sq/60, which is the leading small-k term of the activity ratio S₃/S₁, equals the large-k limit 3·sq/Ds at the crossover k = √(180/(7·Ds)). -/
theorem activity_ratio_small_k_term_meets_large_k_limit (Ds sq : ℝ) (hDs : 0 < Ds) (hsq : 0 < sq) :
    7 * (√(180 / (7 * Ds))) ^ 2 * sq / 60 = 3 * sq / Ds := by
  rw [Real.sq_sqrt (by positivity)]
  ring

end RamanDepolarisationRatiosAndTheRelative
